import Mathlib

/-!
# Junction depth of a slightly skewed arsenic implant

Arsenic is implanted into p-type silicon with a uniform acceptor concentration N_B. Every arsenic atom counts as a donor, and the deep junction lies where the donor concentration equals N_B. Depths are measured from the projected range, in units of the straggle. The skewness of the profile is g, positive for a positive third central moment. L is ln(N_p/N_B), where N_p is the peak concentration of the Gaussian profile with the same dose and straggle. To first order in g, the junction depth is √(2L) + g(2L − 3)/6. The gamma profile is a skewed model profile proportional to (1 + gu/2)^(4/g² − 1) · exp(−2u/g) at depth u, where 1 + gu/2 > 0. In the theorem on its logarithmic slope, w is this depth u; in the theorem on the second-order coefficient, w is the junction depth of the Gaussian profile, √(2L).
-/

open Real

namespace JunctionDepthOfASlightlySkewed

/-- The derivative of the first-order junction depth with respect to L is 1/√(2L) + g/3, for positive skewness g and positive L. -/
theorem deriv_first_order_junction_depth (g L : ℝ) (hg : 0 < g) (hL : 0 < L) :
    deriv (fun L ↦ √(2 * L) + g * (2 * L - 3) / 6) L = 1 / √(2 * L) + g / 3 := by
  have hder : HasDerivAt (fun L ↦ √(2 * L) + g * (2 * L - 3) / 6) _ L :=
    (((hasDerivAt_id' _).const_mul 2).sqrt (by positivity)).fun_add (((((hasDerivAt_id' _).const_mul 2).sub_const 3).const_mul g).div_const 6)
  rw [hder.deriv]
  ring

/-- For positive skewness g and at a depth w beyond the projected range, the logarithm of the gamma profile, without its constant term, has the slope −(w + g/2)/(1 + gw/2) with respect to depth. -/
theorem log_slope_of_gamma_profile (w g : ℝ) (hw : 0 < w) (hg : 0 < g) :
    deriv (fun w ↦ (4 / g ^ 2 - 1) * log (1 + g * w / 2) - 2 * w / g) w = (-(w + g / 2)) / (1 + g * w / 2) := by
  have hder : HasDerivAt (fun w ↦ (4 / g ^ 2 - 1) * log (1 + g * w / 2) - 2 * w / g) _ w :=
    ((((((hasDerivAt_id' _).const_mul g).div_const 2).const_add 1).log (by positivity)).const_mul (4 / g ^ 2 - 1)).fun_sub (((hasDerivAt_id' _).const_mul 2).div_const g)
  rw [hder.deriv]
  field_simp
  ring

/-- For the gamma profile, the coefficient of g² in the junction depth, as given by the second-order terms of the junction condition, simplifies to (w⁴ − 18w² + 15)/(144w). -/
theorem second_order_junction_coefficient_simplified (w : ℝ) (hw : 0 < w) :
    ((w ^ 2 - 1) / 2 * (w ^ 2 - 3) / 6 - ((w ^ 2 - 3) / 6) ^ 2 / 2 - w ^ 4 / 16 + w ^ 2 / 8 - 1 / 48) / w = (w ^ 4 - 18 * w ^ 2 + 15) / (144 * w) := by
  ring

end JunctionDepthOfASlightlySkewed
